import Mathlib

/-!
# Pumping hydrogen out of a metal wall at constant pump speed

A metal wall of volume V holds dissolved hydrogen, uniformly distributed and in equilibrium with ideal H₂ gas at pressure p = (c/K)², where c is the number of hydrogen atoms per unit wall volume and K the Sieverts constant. A pump of constant speed S removes the gas at constant temperature T. No hydrogen enters, and the amount held in the gas space is neglected.

The time since pumping began is t, and a = 2S/(k·T·V·K²), with k the Boltzmann constant. In the theorems with t, q is the initial value of c, and cs is the value of c at time t. In the theorem with kk, hydrogen is counted in molecules: q is the initial number of dissolved H₂ units (pairs of atoms) per unit wall volume, and kk = K/2 is the corresponding Sieverts constant.
-/

open Real

namespace PumpingHydrogenOutOfAMetal

/-- If the hydrogen content follows q / (1 + a q t), its rate of change at any time t > 0 is −a times the square of the content at that time. -/
theorem content_decay_rate_eq_neg_a_mul_content_sq (a q t cs : ℝ) (ha : 0 < a) (hq : 0 < q) (ht : 0 < t) (ecs : cs = q / (1 + a * q * t)) :
    deriv (fun t ↦ q / (1 + a * q * t)) t = (-a) * cs ^ 2 := by
  subst ecs
  have hder : HasDerivAt (fun t ↦ q / (1 + a * q * t)) _ t :=
    (hasDerivAt_const _ q).fun_div (((hasDerivAt_id' _).const_mul (a * q)).const_add 1) (by positivity)
  rw [hder.deriv]
  field_simp
  ring

/-- Twice the initial atomic content divided by the square of the atomic Sieverts constant equals the initial molecular content divided by the square of the molecular Sieverts constant. -/
theorem atomic_to_molecular_count_cancels_factor_two (q kk : ℝ) (hq : 0 < q) (hkk : 0 < kk) :
    2 * (2 * q) / (2 * kk) ^ 2 = q / kk ^ 2 := by
  ring

/-- For the content q / (1 + a q t), the square of the content, to which the pressure is proportional, has the downward slope 2 a q t / (1 + a q t) on a double logarithmic plot against time. -/
theorem log_log_slope_of_squared_content (a q t : ℝ) (ha : 0 < a) (hq : 0 < q) (ht : 0 < t) :
    (-t) * deriv (fun t ↦ log ((q / (1 + a * q * t)) ^ 2)) t = 2 * a * q * t / (1 + a * q * t) := by
  have hder : HasDerivAt (fun t ↦ log ((q / (1 + a * q * t)) ^ 2)) _ t :=
    (((hasDerivAt_const _ q).fun_div (((hasDerivAt_id' _).const_mul (a * q)).const_add 1) (by positivity)).fun_pow 2).log (by positivity)
  rw [hder.deriv]
  grind

end PumpingHydrogenOutOfAMetal
